import Mathlib

/-!
# Depletion width after a reverse voltage step with incompletely ionised donors

A one-sided planar p⁺n junction has permittivity ε, uniform donor density N and a sharp depletion edge; k = qN/ε, with q the elementary charge. Initially it holds the voltage v0 (built-in plus bias) and is depleted to the width w0. Donors inside w0 are ionised; beyond it only the fraction f is. A reverse step v, too fast for donors to change state, widens the layer, and the voltage is then held. In the newly depleted zone, neutral donors emit electrons at the constant rate en, without recapture. At time t after the step, the ionised fraction there is g(t) = 1 − (1 − f)·exp(−en·t); gs denotes its value as an independent variable. Poisson's equation gives the depletion width W = √(w0² + 2v/(k·gs)), with w0² = 2·v0/k. W equals W₁ just after the step (gs = f) and Wₛ in the static state (gs = 1).
-/

open Real

namespace DepletionWidthAfterAReverseVoltage

/-- The ionised fraction g(t) = 1 − (1 − f)·exp(−en·t) satisfies the rate equation without capture, dg/dt = en·(1 − g), for t > 0. -/
theorem ionised_fraction_obeys_emission_rate_equation (t en f : ℝ) (ht : 0 < t) (hen : 0 < en) (hf : 0 < f) :
    deriv (fun t ↦ 1 - (1 - f) * exp ((-en) * t)) t = en * (1 - (1 - (1 - f) * exp ((-en) * t))) := by
  have hder : HasDerivAt (fun t ↦ 1 - (1 - f) * exp ((-en) * t)) _ t :=
    (((hasDerivAt_id' _).const_mul (-en)).exp.const_mul (1 - f)).const_sub 1
  rw [hder.deriv]
  ring

/-- The derivative of the depletion width W = √(w0² + 2v/(k·gs)) with respect to the ionised fraction gs is −v/(k·gs²·W). -/
theorem depletion_width_deriv_wrt_ionised_fraction (w0 gs v k : ℝ) (hw0 : 0 < w0) (hgs : 0 < gs) (hv : 0 < v) (hk : 0 < k) :
    deriv (fun gs ↦ √(w0 ^ 2 + 2 * v / (k * gs))) gs = (-v) / (k * gs ^ 2 * √(w0 ^ 2 + 2 * v / (k * gs))) := by
  have hder : HasDerivAt (fun gs ↦ √(w0 ^ 2 + 2 * v / (k * gs))) _ gs :=
    (((hasDerivAt_const _ (2 * v)).fun_div ((hasDerivAt_id' _).const_mul k) (by positivity)).const_add (w0 ^ 2)).sqrt (by positivity)
  rw [hder.deriv]
  field_simp
  ring

/-- The depletion width W, as a function of the ionised fraction gs, satisfies gs·dW/dgs = −(W² − w0²)/(2W). -/
theorem ionised_fraction_mul_width_deriv_in_terms_of_widths (w0 gs v k : ℝ) (hw0 : 0 < w0) (hgs : 0 < gs) (hv : 0 < v) (hk : 0 < k) :
    gs * deriv (fun gs ↦ √(w0 ^ 2 + 2 * v / (k * gs))) gs = (-((√(w0 ^ 2 + 2 * v / (k * gs))) ^ 2 - w0 ^ 2)) / (2 * √(w0 ^ 2 + 2 * v / (k * gs))) := by
  have hder : HasDerivAt (fun gs ↦ √(w0 ^ 2 + 2 * v / (k * gs))) _ gs :=
    (((hasDerivAt_const _ (2 * v)).fun_div ((hasDerivAt_id' _).const_mul k) (by positivity)).const_add (w0 ^ 2)).sqrt (by positivity)
  rw [hder.deriv]
  grind

/-- The expression (v0 + v/f)/(v0 + v) for the squared overshoot ratio (W₁/Wₛ)² equals 1 + (1/f − 1)·v/(v0 + v). -/
theorem squared_overshoot_ratio_eq_one_add_excess (v v0 f : ℝ) (hv : 0 < v) (hv0 : 0 < v0) (hf : 0 < f) :
    (v0 + v / f) / (v0 + v) = 1 + (1 / f - 1) * v / (v0 + v) := by
  field_simp
  ring

end DepletionWidthAfterAReverseVoltage
